import Mathlib

/-!
# Electron–hole liquid and exciton vapour: apparent activation energy and the fourth-order Sommerfeld term

An electron–hole liquid coexists with an ideal exciton vapour at low temperature T; pressure is neglected. Electrons and holes are ideal Fermi gases, with thermal free energy per carrier −π²(kT)²/(4E_F) + π⁴(kT)⁴/(80E_F³), where k is Boltzmann's constant and E_F the Fermi energy. Keeping the first term, the vapour density nₓ obeys y = ln A − φ₀/(kT) − γ₀T/(2k), where y = ln[nₓ(2πħ²/(m₀kT))^(3/2)], m₀ is the free-electron mass and A is constant. φ₀ is the zero-temperature energy needed to turn a liquid pair into an exciton at rest; γ₀T is the liquid's heat capacity per pair.

In the first theorem, x is 1/T, p is φ₀ and g is γ₀, so the differentiated function is k(y − ln A). In the second, x and s are the electron and hole Fermi energies at the liquid's zero-temperature density, so π²(1/x+1/s)/2 is γ₀/k².
-/

open Real

namespace ElectronHoleLiquidAndExcitonVapour

/-- For positive φ₀, γ₀ and T, minus the derivative of k(y − ln A) = −φ₀/T − γ₀T/2 with respect to 1/T, the apparent activation energy of the vapour, equals φ₀ − γ₀T²/2. -/
theorem apparent_activation_energy_of_exciton_vapour (x p g : ℝ) (hx : 0 < x) (hp : 0 < p) (hg : 0 < g) :
    -deriv (fun x ↦ (-p) * x - g / (2 * x)) x = p - g / (2 * x ^ 2) := by
  have hder : HasDerivAt (fun x ↦ (-p) * x - g / (2 * x)) _ x :=
    ((hasDerivAt_id' _).const_mul (-p)).fun_sub ((hasDerivAt_const _ g).fun_div ((hasDerivAt_id' _).const_mul 2) (by positivity))
  rw [hder.deriv]
  ring

/-- For positive Fermi energies x and s, the coefficient of (kT)⁴ in the Sommerfeld free energy, summed over an electron and a hole, equals w(γ₀/k²)³/(10π²), where w = 1 − 3xs/(x+s)². -/
theorem fourth_order_sommerfeld_coefficient_from_heat_capacity_coefficient (x s : ℝ) (hx : 0 < x) (hs : 0 < s) :
    π ^ 4 * (1 / x ^ 3 + 1 / s ^ 3) / 80 = (1 - 3 * x * s / (x + s) ^ 2) * (π ^ 2 * (1 / x + 1 / s) / 2) ^ 3 / (10 * π ^ 2) := by
  field_simp
  ring

end ElectronHoleLiquidAndExcitonVapour
